import Mathlib

/-!
# Purcell factor and the fraction of emission into a cavity mode

An atomic transition couples to one damped cavity mode in a lossless, nondispersive medium of index nn, in the electric-dipole and rotating-wave approximations. om is the angular frequency, Dl the atom-minus-cavity detuning, cc the vacuum light speed, hb is ħ, ep is ε₀, dd the transition dipole and Qq the quality factor. Vv is the mode volume or, for plane waves, the box volume. g is the coupling (matrix element over ħ) of an aligned dipole at the field maximum, g2s its square. kap = om/Qq is the photon loss rate, gam the upper level's population loss rate through all other routes, gam0s the transition's cavity-free rate. Cs is the cooperativity, Gms the resonant rate of transfer to the mode and escape in series. The formulas for g2s, Gms and the cavity-induced decay rate (4g²/kap on resonance, for kap ≫ g, gam) are taken as given.
-/

open Real

namespace PurcellFactorAndTheFractionOf

/-- The number of plane-wave modes of both polarisations up to frequency om in a box of volume Vv has the derivative Vv·nn³·om²/(π²·cc³) with respect to om. This is the free density of modes per unit angular frequency. -/
theorem plane_wave_density_of_modes (om nn Vv cc : ℝ) (hom : 0 < om) (hnn : 0 < nn) (hVv : 0 < Vv) (hcc : 0 < cc) :
    deriv (fun om ↦ 2 * Vv * (4 * π / 3) * (nn * om / cc) ^ 3 / (2 * π) ^ 3) om = Vv * nn ^ 3 * om ^ 2 / (π ^ 2 * cc ^ 3) := by
  have hder : HasDerivAt (fun om ↦ 2 * Vv * (4 * π / 3) * (nn * om / cc) ^ 3 / (2 * π) ^ 3) _ om :=
    (((((hasDerivAt_id' _).const_mul nn).div_const cc).fun_pow 3).const_mul (2 * Vv * (4 * π / 3))).div_const ((2 * π) ^ 3)
  rw [hder.deriv]
  grind

/-- The golden-rule product of 2π, the direction-averaged squared coupling g2s/3 and the free density of modes equals gam0s = nn·om³·dd²/(3π·ep·hb·cc³), which does not contain the box volume. -/
theorem golden_rule_gives_free_decay_rate (dd om nn Vv hb ep cc g2s gam0s : ℝ) (hdd : 0 < dd) (hom : 0 < om) (hnn : 0 < nn)
    (hVv : 0 < Vv) (hhb : 0 < hb) (hep : 0 < ep) (hcc : 0 < cc)
    (eg2s : g2s = dd ^ 2 * om / (2 * ep * nn ^ 2 * hb * Vv))
    (egam0s : gam0s = nn * om ^ 3 * dd ^ 2 / (3 * π * ep * hb * cc ^ 3)) :
    2 * π * (g2s / 3) * Vv * nn ^ 3 * om ^ 2 / (π ^ 2 * cc ^ 3) = gam0s := by
  subst egam0s eg2s
  field_simp

/-- With g2s = dd²·om/(2·ep·nn²·hb·Vv), the resonant cavity-induced rate 4·g2s/(om/Qq) equals 2·dd²·Qq/(ep·nn²·hb·Vv). -/
theorem resonant_cavity_rate_in_terms_of_dipole (dd om nn Vv Qq hb ep g2s : ℝ) (hdd : 0 < dd) (hom : 0 < om) (hnn : 0 < nn)
    (hVv : 0 < Vv) (hQq : 0 < Qq) (hhb : 0 < hb) (hep : 0 < ep)
    (eg2s : g2s = dd ^ 2 * om / (2 * ep * nn ^ 2 * hb * Vv)) :
    4 * g2s / (om / Qq) = 2 * dd ^ 2 * Qq / (ep * nn ^ 2 * hb * Vv) := by
  subst eg2s
  field_simp
  ring

/-- The Purcell factor, the ratio of the resonant cavity-induced rate to the free rate gam0s, equals 6π·cc³·Qq/(nn³·om³·Vv), independent of the dipole. -/
theorem purcell_factor_in_terms_of_frequency (dd om nn Vv Qq hb ep cc g2s gam0s : ℝ) (hdd : 0 < dd) (hom : 0 < om) (hnn : 0 < nn)
    (hVv : 0 < Vv) (hQq : 0 < Qq) (hhb : 0 < hb) (hep : 0 < ep) (hcc : 0 < cc)
    (eg2s : g2s = dd ^ 2 * om / (2 * ep * nn ^ 2 * hb * Vv))
    (egam0s : gam0s = nn * om ^ 3 * dd ^ 2 / (3 * π * ep * hb * cc ^ 3)) :
    4 * g2s / (om / Qq) / gam0s = 6 * π * cc ^ 3 * Qq / (nn ^ 3 * om ^ 3 * Vv) := by
  subst egam0s eg2s
  field_simp
  ring

/-- The ratio of the resonant cavity-induced rate to the free rate equals (3/(4π²))·(λ/nn)³·Qq/Vv, where λ = 2π·cc/om is the vacuum wavelength. -/
theorem purcell_factor_in_terms_of_wavelength (dd om nn Vv Qq hb ep cc g2s gam0s : ℝ) (hdd : 0 < dd) (hom : 0 < om) (hnn : 0 < nn)
    (hVv : 0 < Vv) (hQq : 0 < Qq) (hhb : 0 < hb) (hep : 0 < ep) (hcc : 0 < cc)
    (eg2s : g2s = dd ^ 2 * om / (2 * ep * nn ^ 2 * hb * Vv))
    (egam0s : gam0s = nn * om ^ 3 * dd ^ 2 / (3 * π * ep * hb * cc ^ 3)) :
    4 * g2s / (om / Qq) / gam0s = 3 / (4 * π ^ 2) * (2 * π * cc / (om * nn)) ^ 3 * Qq / Vv := by
  subst egam0s eg2s
  field_simp
  ring

/-- The product of 2π·g² and the Lorentzian (kap/2π)/(Dl² + kap²/4) equals the cavity-induced rate at detuning Dl, (4g²/kap)/(1 + 4·Dl²/kap²). -/
theorem cavity_rate_is_golden_rule_with_lorentzian (g kap Dl : ℝ) (hg : 0 < g) (hkap : 0 < kap) (hne : Dl ^ 2 + kap ^ 2 / 4 ≠ 0)
    (hne1 : 1 + 4 * Dl ^ 2 / kap ^ 2 ≠ 0) :
    2 * π * g ^ 2 * (kap / (2 * π)) / (Dl ^ 2 + kap ^ 2 / 4) = 4 * g ^ 2 / kap / (1 + 4 * Dl ^ 2 / kap ^ 2) := by
  field_simp
  ring

/-- Three times the ratio of the Lorentzian's peak value 2/(π·om/Qq) to the free density of modes in the volume Vv equals the Purcell factor 6π·cc³·Qq/(nn³·om³·Vv). -/
theorem purcell_factor_as_ratio_of_mode_densities (om nn Vv Qq cc : ℝ) (hom : 0 < om) (hnn : 0 < nn) (hVv : 0 < Vv) (hQq : 0 < Qq)
    (hcc : 0 < cc) :
    3 * (2 / (π * om / Qq)) / (Vv * nn ^ 3 * om ^ 2 / (π ^ 2 * cc ^ 3)) = 6 * π * cc ^ 3 * Qq / (nn ^ 3 * om ^ 3 * Vv) := by
  field_simp
  ring

/-- With the resonant series rate given by 1/Gms = (kap + gam)/(4g²) + 1/kap and the cooperativity Cs = 4g²/(kap·gam), the fraction Gms/(gam + Gms) that leaves through the mode equals [kap/(kap + gam)]·Cs/(1 + Cs). -/
theorem resonant_mode_fraction_in_terms_of_cooperativity (g kap gam Cs Gms : ℝ) (hg : 0 < g) (hkap : 0 < kap) (hgam : 0 < gam)
    (eCs : Cs = 4 * g ^ 2 / (kap * gam))
    (eGms : Gms = 1 / ((kap + gam) / (4 * g ^ 2) + 1 / kap)) :
    Gms / (gam + Gms) = kap / (kap + gam) * Cs / (1 + Cs) := by
  subst eGms eCs
  field_simp
  ring

end PurcellFactorAndTheFractionOf
